import Mathlib

/-!
# Harmonic mean diffusivity between two cells

A substance diffuses in one dimension between the centres of two neighbouring cells of equal width h. The concentrations at the left and right centres are CL and CR. The diffusivity is constant in each half of the path: DL from the left centre to the face between the cells, and DR from the face to the right centre. All four quantities are positive. Cf is the concentration at the face, given as the mean of CL and CR weighted with the diffusivities, Cf = (DL·CL + DR·CR)/(DL + DR). Each half of the path has length h/2, and flux counts as positive from left to right. The theorems use the flux multiplied by h, so h does not occur in them. The harmonic mean of the two diffusivities is 2·DL·DR/(DL + DR).
-/

open Real

namespace HarmonicMeanDiffusivityBetweenTwoCells

/-- The flux through the left half of the path, multiplied by the cell width, equals the harmonic mean of the two diffusivities times the concentration difference CL − CR. -/
theorem left_half_flux_eq_harmonic_mean_flux (DL DR CL CR Cf : ℝ) (hDL : 0 < DL) (hDR : 0 < DR) (hCL : 0 < CL) (hCR : 0 < CR)
    (eCf : Cf = (DL * CL + DR * CR) / (DL + DR)) :
    2 * DL * (CL - Cf) = 2 * DL * DR / (DL + DR) * (CL - CR) := by
  subst eCf
  field_simp
  ring

/-- The flux through the right half of the path, multiplied by the cell width, equals the harmonic mean of the two diffusivities times the concentration difference CL − CR. -/
theorem right_half_flux_eq_harmonic_mean_flux (DL DR CL CR Cf : ℝ) (hDL : 0 < DL) (hDR : 0 < DR) (hCL : 0 < CL) (hCR : 0 < CR)
    (eCf : Cf = (DL * CL + DR * CR) / (DL + DR)) :
    2 * DR * (Cf - CR) = 2 * DL * DR / (DL + DR) * (CL - CR) := by
  subst eCf
  field_simp
  ring

end HarmonicMeanDiffusivityBetweenTwoCells
